import Mathlib

/-!
# Diffusive loss of gas trapped in a blind hole

A wetting liquid, saturated with gas at bath pressure Ps, seals a blind cylindrical hole of depth Hs filled with ideal gas at Ps. RTs is the gas constant times the constant temperature. The meniscus raises the gas pressure by the capillary pressure Cs. Penetration means liquid volume in the hole per cross-section. Compression without gas loss gives the plateau penetration fs·Hs, where fs = Cs/(Ps + Cs).

Gas then dissolves by Henry's law, with ratio ls of dissolved to gaseous concentration, and diffuses to the mouth with coefficient Ds. Diffusion is taken as one-dimensional and quasi-steady, and viscous pressure loss is omitted. At penetration x, the trapped amount per cross-section is (Ps + Cs)(Hs − x)/RTs and the outward flux is Ds·ls·Cs/(RTs·x). At time ts after the plateau is reached, the penetration is xt = √(fs²·Hs² + 2·Ds·ls·fs·ts). All quantities are positive.
-/

open Real

namespace DiffusiveLossOfGasTrappedIn

/-- The initial amount of gas per cross-section, Ps·Hs/RTs, divided by the diffusive flux at the plateau penetration fs·Hs, equals the time Hs²(1 − fs)/(Ds·ls). -/
theorem initial_gas_amount_over_plateau_flux (Ds Hs Ps Cs ls RTs fs : ℝ) (hDs : 0 < Ds) (hHs : 0 < Hs) (hPs : 0 < Ps) (hCs : 0 < Cs)
    (hls : 0 < ls) (hRTs : 0 < RTs) (efs : fs = Cs / (Ps + Cs)) :
    Ps * Hs / RTs / (Ds * ls * Cs / (RTs * fs * Hs)) = Hs ^ 2 * (1 - fs) / (Ds * ls) := by
  subst efs
  field_simp
  ring

/-- When the penetration follows the square-root law xt, the derivative of the trapped amount of gas per cross-section with respect to the time ts equals minus the outward diffusive flux, −Ds·ls·Cs/(RTs·xt). -/
theorem square_root_penetration_satisfies_gas_balance (ts Ds Hs Ps Cs ls RTs fs xt : ℝ) (hts : 0 < ts) (hDs : 0 < Ds) (hHs : 0 < Hs)
    (hPs : 0 < Ps) (hCs : 0 < Cs) (hls : 0 < ls) (hRTs : 0 < RTs) (efs : fs = Cs / (Ps + Cs))
    (ext : xt = √(fs ^ 2 * Hs ^ 2 + 2 * Ds * ls * fs * ts)) :
    deriv (fun ts ↦ (Ps + Cs) * (Hs - √((Cs / (Ps + Cs)) ^ 2 * Hs ^ 2 + 2 * Ds * ls * (Cs / (Ps + Cs)) * ts)) / RTs) ts = (-Ds) * ls * Cs / (RTs * xt) := by
  subst ext efs
  have hder : HasDerivAt (fun ts ↦ (Ps + Cs) * (Hs - √((Cs / (Ps + Cs)) ^ 2 * Hs ^ 2 + 2 * Ds * ls * (Cs / (Ps + Cs)) * ts)) / RTs) _ ts :=
    ((((((hasDerivAt_id' _).const_mul (2 * Ds * ls * (Cs / (Ps + Cs)))).const_add ((Cs / (Ps + Cs)) ^ 2 * Hs ^ 2)).sqrt (by positivity)).const_sub Hs).const_mul (Ps + Cs)).div_const RTs
  rw [hder.deriv]
  field_simp

/-- The penetration xt given by the square-root law, multiplied by its derivative with respect to the time ts, equals the constant Ds·ls·fs. -/
theorem penetration_times_speed_is_constant (ts Ds Hs Ps Cs ls fs xt : ℝ) (hts : 0 < ts) (hDs : 0 < Ds) (hHs : 0 < Hs) (hPs : 0 < Ps)
    (hCs : 0 < Cs) (hls : 0 < ls) (efs : fs = Cs / (Ps + Cs))
    (ext : xt = √(fs ^ 2 * Hs ^ 2 + 2 * Ds * ls * fs * ts)) :
    xt * deriv (fun ts ↦ √((Cs / (Ps + Cs)) ^ 2 * Hs ^ 2 + 2 * Ds * ls * (Cs / (Ps + Cs)) * ts)) ts = Ds * ls * fs := by
  subst ext efs
  have hder : HasDerivAt (fun ts ↦ √((Cs / (Ps + Cs)) ^ 2 * Hs ^ 2 + 2 * Ds * ls * (Cs / (Ps + Cs)) * ts)) _ ts :=
    (((hasDerivAt_id' _).const_mul (2 * Ds * ls * (Cs / (Ps + Cs)))).const_add ((Cs / (Ps + Cs)) ^ 2 * Hs ^ 2)).sqrt (by positivity)
  rw [hder.deriv]
  field_simp

end DiffusiveLossOfGasTrappedIn
